import Mathlib

/-!
# Gibbs–Helmholtz equation and the error of an equilibrium temperature

A chemical reaction has a standard reaction enthalpy hh and a standard reaction entropy ss, both positive. In the first theorem, t is the temperature, hh and ss are the values at the reference temperature t0, and cc is the reaction heat capacity (products minus reactants), positive and independent of temperature. In the second theorem, hh and ss are themselves independent of temperature. There, rr = −R ln Q is positive and fixed, with the gas constant R and the reaction quotient Q, and ee is a positive, temperature-independent error of the standard reaction Gibbs energy (calculated minus true value). The equilibrium temperature T is the one at which the standard reaction Gibbs energy plus RT ln Q is zero, so its true value is hh / (ss + rr).
-/

open Real

namespace GibbsHelmholtzEquationAndTheError

/-- For a constant reaction heat capacity, the derivative of the standard reaction Gibbs energy divided by temperature, with respect to temperature, is minus the standard reaction enthalpy at that temperature divided by the temperature squared. -/
theorem gibbs_helmholtz_of_constant_heat_capacity (t t0 hh ss cc : ℝ) (ht : 0 < t) (ht0 : 0 < t0) (hhh : 0 < hh) (hss : 0 < ss)
    (hcc : 0 < cc) :
    deriv (fun t ↦ (hh + cc * (t - t0) - t * (ss + cc * log (t / t0))) / t) t = (-(hh + cc * (t - t0))) / t ^ 2 := by
  have hder : HasDerivAt (fun t ↦ (hh + cc * (t - t0) - t * (ss + cc * log (t / t0))) / t) _ t :=
    (((((hasDerivAt_id' _).sub_const t0).const_mul cc).const_add hh).fun_sub ((hasDerivAt_id' _).fun_mul (((((hasDerivAt_id' _).div_const t0).log (by positivity)).const_mul cc).const_add ss))).fun_div (hasDerivAt_id' _) (by positivity)
  rw [hder.deriv]
  field_simp
  ring

/-- The calculated equilibrium temperature minus the true one equals the true equilibrium temperature times the Gibbs energy error, divided by the standard reaction enthalpy. -/
theorem equilibrium_temperature_shift_of_gibbs_energy_error (hh ss rr ee : ℝ) (hhh : 0 < hh) (hss : 0 < ss) (hrr : 0 < rr) (hee : 0 < ee) :
    (hh + ee) / (ss + rr) - hh / (ss + rr) = hh / (ss + rr) * ee / hh := by
  field_simp
  ring

end GibbsHelmholtzEquationAndTheError
